import Mathlib

/-!
# Depletion times of a two-phase transport source: slopes at the crossover and in limiting cases

A source holds n1 mol of a solid AB_a (phase 1) and n2 mol of a solid AB_b (phase 2), with b = a + d and d > 0. Elements A and B leave it at constant molar rates JA and JB, while the gas holds a constant stock of both. The element balance then gives each phase's depletion time, the time at which its amount would reach zero at these rates.

The reduced depletion time is this time multiplied by JA/(n1 + n2), and x = n2/(n1 + n2) is the mole fraction of phase 2 in the source. In the two theorems on the crossover, u = (JB/JA − a)/d − x, so both phases vanish together at u = 0. In the theorem on the inverse composition gap, u = 1/d and w = JB/JA − a.
-/

open Real

namespace DepletionTimesOfATwoPhase

/-- At the crossover u = 0, the reduced depletion time of phase 2, x/(x + u), has the slope −1/x with respect to u. -/
theorem reduced_phase2_depletion_time_slope_at_crossover (x : ℝ) (hx : 0 < x) (hne : x + 0 ≠ 0) :
    deriv (fun u ↦ x / (x + u)) 0 = (-1) / x := by
  have hder : HasDerivAt (fun u ↦ x / (x + u)) _ 0 :=
    (hasDerivAt_const _ x).fun_div ((hasDerivAt_id' _).const_add x) (by positivity)
  rw [hder.deriv]
  field_simp
  ring

/-- At the crossover u = 0, the reduced depletion time of phase 1, (1 − x)/(1 − x − u), has the slope 1/(1 − x) with respect to u. -/
theorem reduced_phase1_depletion_time_slope_at_crossover (x : ℝ) (hx : 0 < x) (hne : 1 - x - 0 ≠ 0) (hne1 : 1 - x ≠ 0) :
    deriv (fun u ↦ (1 - x) / (1 - x - u)) 0 = 1 / (1 - x) := by
  have hder : HasDerivAt (fun u ↦ (1 - x) / (1 - x - u)) _ 0 :=
    (hasDerivAt_const _ (1 - x)).fun_div ((hasDerivAt_id' _).const_sub (1 - x)) (by positivity)
  rw [hder.deriv]
  field_simp
  ring

/-- The derivative of the reduced depletion time of phase 1 with respect to the inverse composition gap u, at fixed x and w and at u = 0, is (1 − x)·w. -/
theorem reduced_phase1_depletion_time_slope_at_zero_inverse_gap (w x : ℝ) (hw : 0 < w) (hx : 0 < x) (hne : 1 - w * 0 ≠ 0) :
    deriv (fun u ↦ (1 - x) / (1 - w * u)) 0 = (1 - x) * w := by
  have hder : HasDerivAt (fun u ↦ (1 - x) / (1 - w * u)) _ 0 :=
    (hasDerivAt_const _ (1 - x)).fun_div (((hasDerivAt_id' _).const_mul w).const_sub 1) (by positivity)
  rw [hder.deriv]
  ring

end DepletionTimesOfATwoPhase
